import Mathlib

/-!
# Mean transmission through a potential step between two free-electron metals

Two free-electron metals with equal electron mass and Fermi wave numbers k₁ < k₂ meet at an abrupt potential step. At the Fermi energy, a mode of fixed transverse wave vector has normal wave numbers a in metal 1 and b in metal 2. Wave-function matching gives the reflection amplitude (a−b)/(a+b) and the transmission amplitude 2a/(a+b). The transmission probability T is transmitted over incident current.

Here ka = k₁, d = k₂−k₁, kap = κ = √(k₂²−k₁²), and u = (b+a)/(b−a) is the inverse magnitude of the reflection amplitude. Its value at normal incidence is x = (k₂+k₁)/(k₂−k₁), and eta = η = 1/x.

Averaging T equally over the modes propagating in metal 1 gives T̄ = κ²/(4k₁²)·∫₁ˣ(1−1/u²)² du = κ²/(4k₁²)·[x + 2/x − 1/(3x³) − 8/3]. The amplitudes and this integral are taken as given; the theorems cover algebraic steps and one derivative.
-/

open Real

namespace MeanTransmissionThroughAPotentialStep

/-- For positive a and b, the squared transmission amplitude (2a/(a+b))² times the velocity ratio b/a equals 4ab/(a+b)², the transmission probability of the mode. -/
theorem mode_transmission_from_amplitude (a b : ℝ) (ha : 0 < a) (hb : 0 < b) :
    b / a * (2 * a / (a + b)) ^ 2 = 4 * a * b / (a + b) ^ 2 := by
  field_simp
  ring

/-- The transmission probability 4ab/(a+b)² equals one minus the reflection probability ((b−a)/(b+a))². -/
theorem mode_transmission_eq_one_sub_reflection (a b : ℝ) (ha : 0 < a) (hb : 0 < b) :
    4 * a * b / (a + b) ^ 2 = 1 - ((b - a) / (b + a)) ^ 2 := by
  field_simp
  ring

/-- The normal wave numbers written as a = κ(√u − 1/√u)/2 and b = κ(√u + 1/√u)/2 satisfy b² − a² = κ² for every u > 0. -/
theorem parametrized_wave_numbers_sq_diff_eq_kappa_sq (kap u : ℝ) (hkap : 0 < kap) (hu : 0 < u) :
    (kap * (√u + 1 / √u) / 2) ^ 2 - (kap * (√u - 1 / √u) / 2) ^ 2 = kap ^ 2 := by
  field_simp
  ring

/-- The square of the incident normal wave number a = κ(√u − 1/√u)/2 is κ²(u−1)²/(4u). -/
theorem incident_wave_number_sq_in_u (kap u : ℝ) (hkap : 0 < kap) (hu : 0 < u) :
    (kap * (√u - 1 / √u) / 2) ^ 2 = kap ^ 2 * (u - 1) ^ 2 / (4 * u) := by
  field_simp
  rw [Real.sq_sqrt (by positivity)]
  ring

/-- For u > 0, the derivative of a² with respect to u, where a = κ(√u − 1/√u)/2, is κ²(1 − 1/u²)/4. -/
theorem deriv_incident_wave_number_sq_in_u (kap u : ℝ) (hkap : 0 < kap) (hu : 0 < u) :
    deriv (fun u ↦ (kap * (√u - 1 / √u) / 2) ^ 2) u = kap ^ 2 * (1 - 1 / u ^ 2) / 4 := by
  have hder : HasDerivAt (fun u ↦ (kap * (√u - 1 / √u) / 2) ^ 2) _ u :=
    (((((hasDerivAt_id' _).sqrt (by positivity)).fun_sub ((hasDerivAt_const _ 1).fun_div ((hasDerivAt_id' _).sqrt (by positivity)) (by positivity))).const_mul kap).div_const 2).fun_pow 2
  rw [hder.deriv]
  grind

/-- With a = κ(√u − 1/√u)/2 and b = κ(√u + 1/√u)/2, the transmission probability 4ab/(a+b)² equals 1 − 1/u². -/
theorem mode_transmission_in_u (kap u : ℝ) (hkap : 0 < kap) (hu : 0 < u)
    (hne : (kap * (√u - 1 / √u) / 2 + kap * (√u + 1 / √u) / 2) ^ 2 ≠ 0) :
    4 * (kap * (√u - 1 / √u) / 2) * (kap * (√u + 1 / √u) / 2) / (kap * (√u - 1 / √u) / 2 + kap * (√u + 1 / √u) / 2) ^ 2 = 1 - 1 / u ^ 2 := by
  grind

/-- The bracket x + 2/x − 1/(3x³) − 8/3 of the mean transmission equals (3x⁴ − 8x³ + 6x² − 1)/(3x³). -/
theorem mean_transmission_bracket_common_denominator (x : ℝ) (hx : 0 < x) :
    x + 2 / x - 1 / (3 * x ^ 3) - 8 / 3 = (3 * x ^ 4 - 8 * x ^ 3 + 6 * x ^ 2 - 1) / (3 * x ^ 3) := by
  field_simp
  ring

/-- The numerator 3x⁴ − 8x³ + 6x² − 1 of the bracket factorizes as (x−1)³(3x+1). -/
theorem bracket_numerator_factorization (x : ℝ) (hx : 0 < x) :
    3 * x ^ 4 - 8 * x ^ 3 + 6 * x ^ 2 - 1 = (x - 1) ^ 3 * (3 * x + 1) := by
  ring

/-- With k₂ = k₁ + d and x = (2k₁+d)/d, the quantity x/(x−1)² equals the prefactor (k₂² − k₁²)/(4k₁²) of the mean transmission. -/
theorem mean_transmission_prefactor_in_x (ka d : ℝ) (hka : 0 < ka) (hd : 0 < d) (hne : ((2 * ka + d) / d - 1) ^ 2 ≠ 0) :
    (2 * ka + d) / d / ((2 * ka + d) / d - 1) ^ 2 = ((ka + d) ^ 2 - ka ^ 2) / (4 * ka ^ 2) := by
  field_simp
  ring

/-- The expression (x−1)(3x+1)/(3x²) for the mean transmission equals 1 − 2/(3x) − 1/(3x²). -/
theorem mean_transmission_expanded_in_inverse_x (x : ℝ) (hx : 0 < x) :
    (x - 1) * (3 * x + 1) / (3 * x ^ 2) = 1 - 2 / (3 * x) - 1 / (3 * x ^ 2) := by
  field_simp
  ring

/-- With k₂ = k₁ + d and x = (2k₁+d)/d, the expression (k₂² − k₁²)/(2k₁²)·[x/2 + 1/x − 1/(6x³) − 4/3] for the mean transmission equals 4k₁(k₁+2k₂)/(3(k₁+k₂)²). -/
theorem mean_transmission_in_fermi_wave_numbers (ka d : ℝ) (hka : 0 < ka) (hd : 0 < d) :
    ((ka + d) ^ 2 - ka ^ 2) / (2 * ka ^ 2) * ((2 * ka + d) / d / 2 + 1 / ((2 * ka + d) / d) - 1 / (6 * ((2 * ka + d) / d) ^ 3) - 4 / 3) = 4 * ka * (ka + 2 * (ka + d)) / (3 * (2 * ka + d) ^ 2) := by
  field_simp
  ring

/-- With the ratio s = k₁/k₂ written as (1−η)/(1+η), the expression 4s(2+s)/(3(1+s)²) for the mean transmission equals 1 − 2η/3 − η²/3. -/
theorem mean_transmission_in_eta (eta : ℝ) (heta : 0 < eta) (hne : 3 * (1 + (1 - eta) / (1 + eta)) ^ 2 ≠ 0) :
    4 * ((1 - eta) / (1 + eta)) * (2 + (1 - eta) / (1 + eta)) / (3 * (1 + (1 - eta) / (1 + eta)) ^ 2) = 1 - 2 * eta / 3 - eta ^ 2 / 3 := by
  field_simp
  ring

end MeanTransmissionThroughAPotentialStep
